import Mathlib

/-!
# Leading electronic heat capacity of a metal grain at fixed electron number

A metal grain is modelled by non-interacting electrons on an unbounded ladder of spin-degenerate levels ±(j − ½)δ, j ≥ 1. Energy H and particle number N are counted from the state with all negative levels filled. In the theorems, tt = k_BT/δ > 0 is the reduced temperature and al = μ/(k_BT) is the logarithm of the fugacity.

The following grand canonical results, with exponentially small remainders dropped, are taken as given: ⟨H⟩/δ = π²·tt²/3 + tt²·al² + 1/12, Var(H)/δ² = 2·tt³·(π²/3 + al²), Var(N) = 2·tt, and Cov(H,N) = ∂⟨H⟩/∂al at fixed tt. Also assumed: for large Var(N), the energy variance at fixed particle number is, to leading order, Var(H) − Cov(H,N)²/Var(N). Dividing it by (k_BT)² = δ²·tt² gives the heat capacity C_N/k_B. The theorems verify the calculus and algebra steps.
-/

open Real

namespace LeadingElectronicHeatCapacityOfA

/-- At fixed tt, the derivative of the reduced mean energy π²·tt²/3 + tt²·al² + 1/12 with respect to al is 2·tt²·al, the model's value of Cov(H,N)/δ. -/
theorem mean_energy_derivative_wrt_log_fugacity (tt al : ℝ) (htt : 0 < tt) :
    deriv (fun al ↦ π ^ 2 * tt ^ 2 / 3 + tt ^ 2 * al ^ 2 + 1 / 12) al = 2 * tt ^ 2 * al := by
  have hder : HasDerivAt (fun al ↦ π ^ 2 * tt ^ 2 / 3 + tt ^ 2 * al ^ 2 + 1 / 12) _ al :=
    ((((hasDerivAt_id' _).fun_pow 2).const_mul (tt ^ 2)).const_add (π ^ 2 * tt ^ 2 / 3)).add_const (1 / 12)
  rw [hder.deriv]
  ring

/-- With the model's variances and covariance inserted, the leading-order expression [Var(H) − Cov(H,N)²/Var(N)]/(k_BT)² for C_N/k_B equals 2π²·tt/3, independent of al. -/
theorem leading_heat_capacity_at_fixed_electron_number (tt al : ℝ) (htt : 0 < tt) :
    (2 * tt ^ 3 * (π ^ 2 / 3 + al ^ 2) - (2 * tt ^ 2 * al) ^ 2 / (2 * tt)) / tt ^ 2 = 2 * π ^ 2 * tt / 3 := by
  field_simp
  ring

end LeadingElectronicHeatCapacityOfA
